import Mathlib

/-!
# Phase noise of an LC oscillator from the thermal noise of its tank

A parallel LC tank with capacitance Cs and parallel resistance Rs oscillates sinusoidally with voltage amplitude A at angular frequency ws. A noiseless circuit sustains the amplitude without shifting the phase. The resistor's thermal current is white, with one-sided density 4·kT/Rs, where kT is Boltzmann's constant times temperature. The charge swing is Cs·A, and the impulse sensitivity function (phase shift per injected charge, relative to the swing) has mean square 1/2.

The phase noise is the power per hertz in one sideband at angular offset w from the carrier, relative to the total signal power. For weak noise and w far above the linewidth but far below ws, it is taken as given as that mean square times the noise density, divided by 2·(Cs·A)²·w². The tank dissipates P = A²/(2·Rs) and has quality factor Q = ws·Rs·Cs. All quantities are positive.
-/

open Real

namespace PhaseNoiseOfAnLcOscillator

/-- With mean square impulse sensitivity 1/2, thermal current noise density 4·kT/Rs and charge swing Cs·A, the phase noise expression at angular offset w equals kT/(Rs·Cs²·A²·w²). -/
theorem phase_noise_in_terms_of_tank_parameters (A Cs Rs w kT : ℝ) (hA : 0 < A) (hCs : 0 < Cs) (hRs : 0 < Rs) (hw : 0 < w) (hkT : 0 < kT) :
    1 / 2 * (4 * kT / Rs) / (2 * (Cs * A) ^ 2 * w ^ 2) = kT / (Rs * Cs ^ 2 * A ^ 2 * w ^ 2) := by
  ring

/-- The phase noise expression kT/(Rs·Cs²·A²·w²) equals (kT/(2P))·(ws/(Q·w))², where P = A²/(2·Rs) is the power dissipated in the tank and Q = ws·Rs·Cs is its quality factor. -/
theorem phase_noise_in_terms_of_power_and_quality_factor (A Cs Rs w ws kT : ℝ) (hA : 0 < A) (hCs : 0 < Cs) (hRs : 0 < Rs) (hw : 0 < w)
    (hws : 0 < ws) (hkT : 0 < kT) :
    kT / (Rs * Cs ^ 2 * A ^ 2 * w ^ 2) = kT / (2 * (A ^ 2 / (2 * Rs))) * (ws / (ws * Rs * Cs * w)) ^ 2 := by
  field_simp

end PhaseNoiseOfAnLcOscillator
